import Mathlib

/-!
# Slopes in the Dingle plot of Shubnikov–de Haas oscillations

A two-dimensional hole gas (mass m, charge e) in a perpendicular field B has Lorentzian Landau levels of fixed width, at fixed chemical potential. The scattering rate is proportional to the density of states. A Dingle plot shows the logarithm of the oscillation amplitude, thermal factor removed, against y = 1/B. The symbol b denotes a different field in each theorem.

In the first, b = B_D = πm/(eτ_q), with τ_q the quantum lifetime. For B ≫ B_tr, the resistivity's first harmonic divided by its running mean has amplitude 2/cosh(by).

In the second, b = B_tr = m/(eτ_tr), with τ_tr the transport lifetime. Assuming the Drude form, the first-order relative amplitude of the conductivity is that of the resistivity times u²/(1 + u²), where u = B/B_tr = 1/(by). This factor has logarithm −ln(1 + b²y²).

These amplitudes are taken as given.
-/

open Real

namespace SlopesInTheDinglePlotOf

/-- For positive inverse field y and b = B_D > 0, the logarithm of the amplitude 2/cosh(by), taken relative to the running mean resistivity, has slope −b·tanh(by) with respect to y. -/
theorem dingle_slope_of_amplitude_relative_to_running_mean (y b : ℝ) (hy : 0 < y) (hb : 0 < b) :
    deriv (fun y ↦ log (2 / cosh (b * y))) y = (-b) * tanh (b * y) := by
  have hder : HasDerivAt (fun y ↦ log (2 / cosh (b * y))) _ y :=
    ((hasDerivAt_const _ 2).fun_div ((hasDerivAt_id' _).const_mul b).cosh (by positivity)).log (by positivity)
  rw [hder.deriv]
  simp only [Real.sinh_eq, Real.cosh_eq, Real.tanh_eq_sinh_div_cosh]
  field_simp
  ring

/-- For positive inverse field y and b = B_tr > 0, the logarithm −ln(1 + b²y²) of the conductivity factor has slope −2b²y/(1 + b²y²) with respect to y. -/
theorem dingle_slope_contribution_of_conductivity_factor (y b : ℝ) (hy : 0 < y) (hb : 0 < b) :
    deriv (fun y ↦ -log (1 + b ^ 2 * y ^ 2)) y = (-2) * b ^ 2 * y / (1 + b ^ 2 * y ^ 2) := by
  have hder : HasDerivAt (fun y ↦ -log (1 + b ^ 2 * y ^ 2)) _ y :=
    (((((hasDerivAt_id' _).fun_pow 2).const_mul (b ^ 2)).const_add 1).log (by positivity)).fun_neg
  rw [hder.deriv]
  ring

end SlopesInTheDinglePlotOf
